import Mathlib

/-!
# Rate equations for pairs of acid generators under an electron beam

An electron beam exposes a small resist element containing acid generators. Their initial number is Poisson distributed with mean g. Electrons arrive independently of one another and of this loading, and x is the mean number of electrons delivered so far. Each electron converts any given intact generator into one acid with probability p, independently for different generators, so one electron may convert several. Acids stay in the element and are not consumed.

Ordered pairs of distinct generators are counted. At x, PU is the mean number of pairs with both members intact, and PX is the mean number with the first converted and the second intact. Pairs with the first intact and the second converted have the same mean number PX. The mean number of all pairs is g².
-/

open Real

namespace RateEquationsForPairsOfAcid

/-- The exponential expression for the mean number of intact pairs has the derivative −(1 − (1 − p)²)·PU with respect to x. The factor 1 − (1 − p)² is the probability that one electron converts at least one member of an intact pair. -/
theorem intact_pairs_rate_equation (x g p PU : ℝ) (hx : 0 < x) (hg : 0 < g) (hp : 0 < p)
    (ePU : PU = g ^ 2 * exp ((-(2 * p - p ^ 2)) * x)) :
    deriv (fun x ↦ g ^ 2 * exp ((-(2 * p - p ^ 2)) * x)) x = (-(1 - (1 - p) ^ 2)) * PU := by
  subst ePU
  have hder : HasDerivAt (fun x ↦ g ^ 2 * exp ((-(2 * p - p ^ 2)) * x)) _ x :=
    ((hasDerivAt_id' _).const_mul (-(2 * p - p ^ 2))).exp.const_mul (g ^ 2)
  rw [hder.deriv]
  ring

/-- The expression for the mean number of pairs with the first generator converted and the second intact has the derivative p(1 − p)·PU − p·PX with respect to x. The two terms are the gain from intact pairs and the loss by conversion of the second generator. -/
theorem mixed_pairs_rate_equation (x g p PU PX : ℝ) (hx : 0 < x) (hg : 0 < g) (hp : 0 < p)
    (ePU : PU = g ^ 2 * exp ((-(2 * p - p ^ 2)) * x))
    (ePX : PX = g ^ 2 * (exp ((-p) * x) - exp ((-(2 * p - p ^ 2)) * x))) :
    deriv (fun x ↦ g ^ 2 * (exp ((-p) * x) - exp ((-(2 * p - p ^ 2)) * x))) x = p * (1 - p) * PU - p * PX := by
  subst ePX ePU
  have hder : HasDerivAt (fun x ↦ g ^ 2 * (exp ((-p) * x) - exp ((-(2 * p - p ^ 2)) * x))) _ x :=
    (((hasDerivAt_id' _).const_mul (-p)).exp.fun_sub ((hasDerivAt_id' _).const_mul (-(2 * p - p ^ 2))).exp).const_mul (g ^ 2)
  rw [hder.deriv]
  ring

/-- The mean number of pairs with both generators converted, written as g² minus the intact pairs and the mixed pairs of both orders, has the derivative p²·PU + 2p·PX with respect to x. The two terms are the gains from intact pairs and from mixed pairs. -/
theorem converted_pairs_rate_equation (x g p PU PX : ℝ) (hx : 0 < x) (hg : 0 < g) (hp : 0 < p)
    (ePU : PU = g ^ 2 * exp ((-(2 * p - p ^ 2)) * x))
    (ePX : PX = g ^ 2 * (exp ((-p) * x) - exp ((-(2 * p - p ^ 2)) * x))) :
    deriv (fun x ↦ g ^ 2 - g ^ 2 * exp ((-(2 * p - p ^ 2)) * x) - 2 * (g ^ 2 * (exp ((-p) * x) - exp ((-(2 * p - p ^ 2)) * x)))) x = p ^ 2 * PU + 2 * p * PX := by
  subst ePX ePU
  have hder : HasDerivAt (fun x ↦ g ^ 2 - g ^ 2 * exp ((-(2 * p - p ^ 2)) * x) - 2 * (g ^ 2 * (exp ((-p) * x) - exp ((-(2 * p - p ^ 2)) * x)))) _ x :=
    ((((hasDerivAt_id' _).const_mul (-(2 * p - p ^ 2))).exp.const_mul (g ^ 2)).const_sub (g ^ 2)).fun_sub (((((hasDerivAt_id' _).const_mul (-p)).exp.fun_sub ((hasDerivAt_id' _).const_mul (-(2 * p - p ^ 2))).exp).const_mul (g ^ 2)).const_mul 2)
  rw [hder.deriv]
  ring

end RateEquationsForPairsOfAcid
